import Mathlib

/-!
# Partition of deposited atoms between the ascending and descending steps of a terrace

A terrace of width L lies between an ascending step (x=0) and a descending step (x=L). A beam deposits J atoms per area and time. Adatoms diffuse with coefficient D without desorbing, forming islands or crossing steps. Their density n is steady, and step motion is neglected. A step with attachment coefficient k takes up k·(n−n0) atoms per length and time, where n0 is the equilibrium density common to both steps. The kinetic length D/k is dp at the ascending step and dm at the descending step.

The theorems use the density profile
n(x) = n0 + J·f·L·(x+dp)/D − J·x²/(2D),
where f = (L/2+dm)/(L+dp+dm), often written out, is the ascending step's share of the atoms. The current toward +x is −D·n′(x), with n′ = dn/dx. In a step train with alternating terrace widths L+ep and L−ep, ep is the deviation from the mean width.
-/

open Real

namespace PartitionOfDepositedAtomsBetweenThe

/-- The density profile satisfies the attachment law at the ascending step: D·n′(0) = (D/dp)·(n(0) − n0). -/
theorem density_satisfies_attachment_law_at_ascending_step (L D J dp dm n0 : ℝ) (hL : 0 < L) (hD : 0 < D) (hJ : 0 < J) (hdp : 0 < dp) (hdm : 0 < dm)
    (hn0 : 0 < n0) :
    D * deriv (fun x ↦ n0 + J * ((L / 2 + dm) / (L + dp + dm)) * L * (x + dp) / D - J * x ^ 2 / (2 * D)) 0 = D / dp * (n0 + J * ((L / 2 + dm) / (L + dp + dm)) * L * (0 + dp) / D - J * 0 ^ 2 / (2 * D) - n0) := by
  have hder : HasDerivAt (fun x ↦ n0 + J * ((L / 2 + dm) / (L + dp + dm)) * L * (x + dp) / D - J * x ^ 2 / (2 * D)) _ 0 :=
    (((((hasDerivAt_id' _).add_const dp).const_mul (J * ((L / 2 + dm) / (L + dp + dm)) * L)).div_const D).const_add n0).fun_sub ((((hasDerivAt_id' _).fun_pow 2).const_mul J).div_const (2 * D))
  rw [hder.deriv]
  field_simp
  ring

/-- The density profile satisfies the attachment law at the descending step: −D·n′(L) = (D/dm)·(n(L) − n0). -/
theorem density_satisfies_attachment_law_at_descending_step (L D J dp dm n0 : ℝ) (hL : 0 < L) (hD : 0 < D) (hJ : 0 < J) (hdp : 0 < dp) (hdm : 0 < dm)
    (hn0 : 0 < n0) :
    (-D) * deriv (fun x ↦ n0 + J * ((L / 2 + dm) / (L + dp + dm)) * L * (x + dp) / D - J * x ^ 2 / (2 * D)) L = D / dm * (n0 + J * ((L / 2 + dm) / (L + dp + dm)) * L * (L + dp) / D - J * L ^ 2 / (2 * D) - n0) := by
  have hder : HasDerivAt (fun x ↦ n0 + J * ((L / 2 + dm) / (L + dp + dm)) * L * (x + dp) / D - J * x ^ 2 / (2 * D)) _ L :=
    (((((hasDerivAt_id' _).add_const dp).const_mul (J * ((L / 2 + dm) / (L + dp + dm)) * L)).div_const D).const_add n0).fun_sub ((((hasDerivAt_id' _).fun_pow 2).const_mul J).div_const (2 * D))
  rw [hder.deriv]
  field_simp
  ring

/-- The current D·n′(0) into the ascending step, divided by the terrace's total supply J·L, equals (L/2 + dm)/(L + dp + dm). -/
theorem share_of_ascending_step (L D J dp dm n0 : ℝ) (hL : 0 < L) (hD : 0 < D) (hJ : 0 < J) (hdp : 0 < dp) (hdm : 0 < dm)
    (hn0 : 0 < n0) :
    D * deriv (fun x ↦ n0 + J * ((L / 2 + dm) / (L + dp + dm)) * L * (x + dp) / D - J * x ^ 2 / (2 * D)) 0 / (J * L) = (L / 2 + dm) / (L + dp + dm) := by
  have hder : HasDerivAt (fun x ↦ n0 + J * ((L / 2 + dm) / (L + dp + dm)) * L * (x + dp) / D - J * x ^ 2 / (2 * D)) _ 0 :=
    (((((hasDerivAt_id' _).add_const dp).const_mul (J * ((L / 2 + dm) / (L + dp + dm)) * L)).div_const D).const_add n0).fun_sub ((((hasDerivAt_id' _).fun_pow 2).const_mul J).div_const (2 * D))
  rw [hder.deriv]
  field_simp
  ring

/-- The current −D·n′(L) into the descending step equals J·L·(L/2 + dp)/(L + dp + dm). -/
theorem current_into_descending_step (L D J dp dm n0 : ℝ) (hL : 0 < L) (hD : 0 < D) (hJ : 0 < J) (hdp : 0 < dp) (hdm : 0 < dm)
    (hn0 : 0 < n0) :
    (-D) * deriv (fun x ↦ n0 + J * ((L / 2 + dm) / (L + dp + dm)) * L * (x + dp) / D - J * x ^ 2 / (2 * D)) L = J * L * (L / 2 + dp) / (L + dp + dm) := by
  have hder : HasDerivAt (fun x ↦ n0 + J * ((L / 2 + dm) / (L + dp + dm)) * L * (x + dp) / D - J * x ^ 2 / (2 * D)) _ L :=
    (((((hasDerivAt_id' _).add_const dp).const_mul (J * ((L / 2 + dm) / (L + dp + dm)) * L)).div_const D).const_add n0).fun_sub ((((hasDerivAt_id' _).fun_pow 2).const_mul J).div_const (2 * D))
  rw [hder.deriv]
  field_simp
  ring

/-- The gradient of the adatom density is zero at x = f·L. -/
theorem density_gradient_vanishes_at_dividing_line (L D J dp dm n0 f : ℝ) (hL : 0 < L) (hD : 0 < D) (hJ : 0 < J) (hdp : 0 < dp)
    (hdm : 0 < dm) (hn0 : 0 < n0) (ef : f = (L / 2 + dm) / (L + dp + dm)) :
    deriv (fun x ↦ n0 + J * ((L / 2 + dm) / (L + dp + dm)) * L * (x + dp) / D - J * x ^ 2 / (2 * D)) (f * L) = 0 := by
  subst ef
  have hder : HasDerivAt (fun x ↦ n0 + J * ((L / 2 + dm) / (L + dp + dm)) * L * (x + dp) / D - J * x ^ 2 / (2 * D)) _ ((L / 2 + dm) / (L + dp + dm) * L) :=
    (((((hasDerivAt_id' _).add_const dp).const_mul (J * ((L / 2 + dm) / (L + dp + dm)) * L)).div_const D).const_add n0).fun_sub ((((hasDerivAt_id' _).fun_pow 2).const_mul J).div_const (2 * D))
  rw [hder.deriv]
  ring

/-- At x = f·L the adatom density exceeds the equilibrium density by J·f·L·(dp + f·L/2)/D. -/
theorem excess_density_at_dividing_line (L D J dp dm n0 f : ℝ) (hL : 0 < L) (hD : 0 < D) (hJ : 0 < J) (hdp : 0 < dp)
    (hdm : 0 < dm) (hn0 : 0 < n0) (ef : f = (L / 2 + dm) / (L + dp + dm)) :
    n0 + J * ((L / 2 + dm) / (L + dp + dm)) * L * (f * L + dp) / D - J * (f * L) ^ 2 / (2 * D) - n0 = J * f * L * (dp + f * L / 2) / D := by
  subst ef
  ring

/-- The share f of the ascending step minus the remaining share 1 − f, that is 2f − 1, equals (dm − dp)/(L + dp + dm). -/
theorem difference_of_step_shares (L dp dm f : ℝ) (hL : 0 < L) (hdp : 0 < dp) (hdm : 0 < dm)
    (ef : f = (L / 2 + dm) / (L + dp + dm)) :
    2 * f - 1 = (dm - dp) / (L + dp + dm) := by
  subst ef
  field_simp
  ring

/-- The current into the ascending step minus that into the descending step, J·L·(2f − 1), has the derivative J·(dm² − dp²)/(L + dp + dm)² with respect to the terrace width L. -/
theorem width_derivative_of_current_difference (L J dp dm : ℝ) (hL : 0 < L) (hJ : 0 < J) (hdp : 0 < dp) (hdm : 0 < dm) :
    deriv (fun L ↦ J * L * (2 * ((L / 2 + dm) / (L + dp + dm)) - 1)) L = J * (dm ^ 2 - dp ^ 2) / (L + dp + dm) ^ 2 := by
  have hder : HasDerivAt (fun L ↦ J * L * (2 * ((L / 2 + dm) / (L + dp + dm)) - 1)) _ L :=
    ((hasDerivAt_id' _).const_mul J).fun_mul ((((((hasDerivAt_id' _).div_const 2).add_const dm).fun_div (((hasDerivAt_id' _).add_const dp).add_const dm) (by positivity)).const_mul 2).sub_const 1)
  rw [hder.deriv]
  field_simp
  ring

/-- Take the difference between the currents into the ascending and descending steps for a terrace of width L − ep, and subtract the same difference for a terrace of width L + ep. The derivative of the result with respect to ep at ep = 0 is −2·J·(dm² − dp²)/(L + dp + dm)². -/
theorem linear_response_of_current_differences_to_alternating_widths (L J dp dm : ℝ) (hL : 0 < L) (hJ : 0 < J) (hdp : 0 < dp) (hdm : 0 < dm)
    (hne : L - 0 + dp + dm ≠ 0) (hne1 : L + 0 + dp + dm ≠ 0) :
    deriv (fun ep ↦ J * (L - ep) * (2 * (((L - ep) / 2 + dm) / (L - ep + dp + dm)) - 1) - J * (L + ep) * (2 * (((L + ep) / 2 + dm) / (L + ep + dp + dm)) - 1)) 0 = (-2) * J * (dm ^ 2 - dp ^ 2) / (L + dp + dm) ^ 2 := by
  have hder : HasDerivAt (fun ep ↦ J * (L - ep) * (2 * (((L - ep) / 2 + dm) / (L - ep + dp + dm)) - 1) - J * (L + ep) * (2 * (((L + ep) / 2 + dm) / (L + ep + dp + dm)) - 1)) _ 0 :=
    ((((hasDerivAt_id' _).const_sub L).const_mul J).fun_mul (((((((hasDerivAt_id' _).const_sub L).div_const 2).add_const dm).fun_div ((((hasDerivAt_id' _).const_sub L).add_const dp).add_const dm) (by positivity)).const_mul 2).sub_const 1)).fun_sub ((((hasDerivAt_id' _).const_add L).const_mul J).fun_mul (((((((hasDerivAt_id' _).const_add L).div_const 2).add_const dm).fun_div ((((hasDerivAt_id' _).const_add L).add_const dp).add_const dm) (by positivity)).const_mul 2).sub_const 1))
  rw [hder.deriv]
  field_simp
  ring

end PartitionOfDepositedAtomsBetweenThe
